import Mathlib

/-!
# Screening in an electron gas: Lindhard response with local exchange and its rational approximation

A uniform electron gas screens an ion linearly. Atomic units are used (e = a₀ = 1). Here kk is the Fermi wavenumber k_F, x = q²/(4k_F²) for wavenumber q, and ff is the value of the dimensionless Lindhard function f, so the Lindhard response is χ₀ = kk·ff/π². The local exchange potential has derivative −π/k_F² with respect to density. With Poisson's equation, this gives the static dielectric function ε = 1 + 4πχ₀/[q²(1 − πχ₀/k_F²)], taken as the starting point. The dimensionless coupling is λ = 1/(π·kk).

To make ε rational, as required for the Pettifor–Ward pair potential, f is replaced by fr = Pn/Qn. Here Qn is a chosen fifth-degree polynomial in x, and Pn is the small-x series of Qn·f truncated after x⁴. Both polynomials are given explicitly in the hypotheses.
-/

open Real

namespace ScreeningInAnElectronGasLindhard

/-- For positive x, k_F and f and nonzero denominators, the dielectric function 1 + 4πχ₀/[q²(1 − πχ₀/k_F²)], with χ₀ = k_F·f/π² and q² = 4k_F²x, equals 1 + λf/[x(1 − λf)], where λ = 1/(πk_F). -/
theorem dielectric_function_with_exchange_in_reduced_variables (x kk ff : ℝ) (hx : 0 < x) (hkk : 0 < kk) (hff : 0 < ff)
    (hne : 1 - kk * ff / π ^ 2 * π / kk ^ 2 ≠ 0) (hne1 : x * (1 - ff / (π * kk)) ≠ 0) :
    1 + 4 * π * (kk * ff / π ^ 2) / (1 - kk * ff / π ^ 2 * π / kk ^ 2) / (4 * kk ^ 2 * x) = 1 + ff / (π * kk) / (x * (1 - ff / (π * kk))) := by
  field_simp

/-- For every x > 0, the values of the rational approximation Pn/Qn to the Lindhard function at x and at 1/x add up to 1. -/
theorem rational_lindhard_values_at_x_and_inverse_sum_to_one (x Pn Qn fr : ℝ) (hx : 0 < x)
    (ePn : Pn = 1 + 2 * x / 9 + 212 * x ^ 2 / 945 + 34 * x ^ 3 / 135 + x ^ 4 / 3)
    (eQn : Qn = 1 + 5 * x / 9 + 10 * x ^ 2 / 21 + 10 * x ^ 3 / 21 + 5 * x ^ 4 / 9 + x ^ 5)
    (efr : fr = Pn / Qn) :
    fr + (1 + 2 * (1 / x) / 9 + 212 * (1 / x) ^ 2 / 945 + 34 * (1 / x) ^ 3 / 135 + (1 / x) ^ 4 / 3) / (1 + 5 * (1 / x) / 9 + 10 * (1 / x) ^ 2 / 21 + 10 * (1 / x) ^ 3 / 21 + 5 * (1 / x) ^ 4 / 9 + (1 / x) ^ 5) = 1 := by
  subst efr eQn ePn
  field_simp
  ring

end ScreeningInAnElectronGasLindhard
